import Mathlib

/-!
# Balanced plate speeds in double-side lapping

A wafer is lapped between two flat, parallel plates turning about a common axis. It moves rigidly with a carrier whose centre circles this axis at radius a. All angular velocities are constant, measured in the laboratory frame and positive counterclockwise seen from above: Oc for the orbit of the carrier centre, sc for the carrier's absolute spin, w for a plate, w1 and w2 for the top and bottom plates, and Sg for the sum of the two plate rates.

A wafer point lies at distance p (or p1, p2) from the carrier centre. For Oc ≠ sc, its time-averaged squared sliding speed against a plate is Mw = (Oc − w)²a² + (sc − w)²p². The rate wstar is the mean of Oc and sc with weights a² and p². The length q is the root-mean-square distance of the wafer's points from the carrier centre, and wtq is the top-plate rate set with q.
-/

open Real

namespace BalancedPlateSpeedsInDoubleSide

/-- The mean-square sliding speed is a parabola in the plate rate w with its vertex at wstar. Its value at the vertex is a²p²(Oc − sc)²/(a² + p²). -/
theorem mean_square_sliding_speed_vertex_form (w Oc sc a p Mw wstar : ℝ) (ha : 0 < a) (hp : 0 < p)
    (eMw : Mw = (Oc - w) ^ 2 * a ^ 2 + (sc - w) ^ 2 * p ^ 2)
    (ewstar : wstar = (Oc * a ^ 2 + sc * p ^ 2) / (a ^ 2 + p ^ 2)) :
    Mw = (a ^ 2 + p ^ 2) * (w - wstar) ^ 2 + a ^ 2 * p ^ 2 * (Oc - sc) ^ 2 / (a ^ 2 + p ^ 2) := by
  subst ewstar eMw
  field_simp
  ring

/-- The difference between the mean-square sliding speeds at the top and bottom plates equals (a² + p²)(w1 − w2)(w1 + w2 − 2·wstar). -/
theorem mean_square_speed_difference_factored (Oc sc w1 w2 a p wstar : ℝ) (ha : 0 < a) (hp : 0 < p)
    (ewstar : wstar = (Oc * a ^ 2 + sc * p ^ 2) / (a ^ 2 + p ^ 2)) :
    (Oc - w1) ^ 2 * a ^ 2 + (sc - w1) ^ 2 * p ^ 2 - ((Oc - w2) ^ 2 * a ^ 2 + (sc - w2) ^ 2 * p ^ 2) = (a ^ 2 + p ^ 2) * (w1 - w2) * (w1 + w2 - 2 * wstar) := by
  subst ewstar
  field_simp
  ring

/-- If the top plate turns at 2·wstar − w2, the mirror image of the bottom-plate rate about wstar, the mean-square sliding speeds on the two faces are equal. -/
theorem mean_square_speeds_equal_at_mirrored_plate_rate (Oc sc w2 a p wstar : ℝ) (ha : 0 < a) (hp : 0 < p)
    (ewstar : wstar = (Oc * a ^ 2 + sc * p ^ 2) / (a ^ 2 + p ^ 2)) :
    (Oc - (2 * wstar - w2)) ^ 2 * a ^ 2 + (sc - (2 * wstar - w2)) ^ 2 * p ^ 2 = (Oc - w2) ^ 2 * a ^ 2 + (sc - w2) ^ 2 * p ^ 2 := by
  subst ewstar
  field_simp
  ring

/-- The mean-square sliding speed at the bottom plate is written through 2·wstar − 2·w2, the difference between the balancing top-plate rate 2·wstar − w2 and the bottom-plate rate w2. -/
theorem balanced_mean_square_speed_from_rate_difference (Oc sc w2 a p wstar : ℝ) (ha : 0 < a) (hp : 0 < p)
    (ewstar : wstar = (Oc * a ^ 2 + sc * p ^ 2) / (a ^ 2 + p ^ 2)) :
    (Oc - w2) ^ 2 * a ^ 2 + (sc - w2) ^ 2 * p ^ 2 = (a ^ 2 + p ^ 2) * (2 * wstar - 2 * w2) ^ 2 / 4 + a ^ 2 * p ^ 2 * (Oc - sc) ^ 2 / (a ^ 2 + p ^ 2) := by
  subst ewstar
  field_simp
  ring

/-- The expression (Sg − 2·Oc)a² + (Sg − 2·sc)p², whose vanishing is the balance condition at distance p, changes by (Sg − 2·sc)(p1² − p2²) from p = p2 to p = p1. -/
theorem balance_expression_difference_between_two_distances (Oc sc Sg a p1 p2 : ℝ) (ha : 0 < a) (hp1 : 0 < p1) (hp2 : 0 < p2) :
    (Sg - 2 * Oc) * a ^ 2 + (Sg - 2 * sc) * p1 ^ 2 - ((Sg - 2 * Oc) * a ^ 2 + (Sg - 2 * sc) * p2 ^ 2) = (Sg - 2 * sc) * (p1 ^ 2 - p2 ^ 2) := by
  ring

/-- With the top plate at the rate wtq, the mean-square sliding speeds at distance p differ between the top and bottom plates by 2a²(wtq − w2)(Oc − sc)(p² − q²)/(a² + q²). -/
theorem residual_imbalance_at_wafer_average_setting (Oc sc w2 a p q wtq : ℝ) (ha : 0 < a) (hp : 0 < p) (hq : 0 < q)
    (ewtq : wtq = 2 * (Oc * a ^ 2 + sc * q ^ 2) / (a ^ 2 + q ^ 2) - w2) :
    (Oc - wtq) ^ 2 * a ^ 2 + (sc - wtq) ^ 2 * p ^ 2 - ((Oc - w2) ^ 2 * a ^ 2 + (sc - w2) ^ 2 * p ^ 2) = 2 * a ^ 2 * (wtq - w2) * (Oc - sc) * (p ^ 2 - q ^ 2) / (a ^ 2 + q ^ 2) := by
  subst ewtq
  field_simp
  ring

end BalancedPlateSpeedsInDoubleSide
